import Mathlib

/-!
# Gold uptake by a moving grain boundary in copper

A flat boundary moves at constant speed Vs into pure copper and takes up gold supplied at the surface. The state is steady, boundary and crystal have equal site densities and are in local equilibrium, and the lattice does not diffuse gold along the depth. Dl is the constant lattice interdiffusion coefficient, x the distance ahead of the boundary in its moving frame, and ahead the lattice gold fraction at x divided by that at x = 0.

Xl is the gold fraction of lattice sites beside the boundary, tb that of boundary sites, and ss the constant segregation factor of the McLean isotherm. u is tb divided by its surface value θ₀, and ep = (1 − 1/ss)·θ₀. With depth measured in L = √(ss·δ·D_b/Vs), where δ is the boundary width and D_b its interdiffusion coefficient, the gold balance reads u″ = u/(1 − ep·u).
-/

open Real

namespace GoldUptakeByAMovingGrain

/-- For the exponential gold profile exp(−Vs·x/Dl) ahead of the boundary, the diffusive and convective fluxes in the moving frame add up to zero. -/
theorem flux_ahead_of_boundary_eq_zero (x Dl Vs ahead : ℝ) (hx : 0 < x) (hDl : 0 < Dl) (hVs : 0 < Vs)
    (eahead : ahead = exp ((-Vs) * x / Dl)) :
    (-Dl) * deriv (fun x ↦ exp ((-Vs) * x / Dl)) x - Vs * ahead = 0 := by
  subst eahead
  have hder : HasDerivAt (fun x ↦ exp ((-Vs) * x / Dl)) _ x :=
    (((hasDerivAt_id' _).const_mul (-Vs)).div_const Dl).exp
  rw [hder.deriv]
  field_simp
  ring

/-- The lattice fraction Xl = tb/(ss·(1 − (1 − 1/ss)·tb)) satisfies the McLean isotherm tb/(1 − tb) = ss·Xl/(1 − Xl). -/
theorem lattice_fraction_satisfies_mclean_isotherm (ss tb Xl : ℝ) (hss : 0 < ss) (htb : 0 < tb) (hne : ss * (1 - (1 - 1 / ss) * tb) ≠ 0)
    (hne1 : 1 - tb ≠ 0) (hne2 : 1 - Xl ≠ 0) (eXl : Xl = tb / (ss * (1 - (1 - 1 / ss) * tb))) :
    tb / (1 - tb) = ss * Xl / (1 - Xl) := by
  subst eXl
  grind

/-- The derivative of (−ep·u − ln(1 − ep·u))/ep² with respect to u is u/(1 − ep·u), the right-hand side of the scaled gold balance. -/
theorem deriv_antiderivative_eq_balance_rhs (u ep : ℝ) (hu : 0 < u) (hep : 0 < ep) (hne : 1 - ep * u ≠ 0) :
    deriv (fun u ↦ ((-ep) * u - log (1 - ep * u)) / ep ^ 2) u = u / (1 - ep * u) := by
  have hder : HasDerivAt (fun u ↦ ((-ep) * u - log (1 - ep * u)) / ep ^ 2) _ u :=
    (((hasDerivAt_id' _).const_mul (-ep)).fun_sub ((((hasDerivAt_id' _).const_mul ep).const_sub 1).log hne)).div_const (ep ^ 2)
  rw [hder.deriv]
  field_simp
  ring

end GoldUptakeByAMovingGrain
